import Mathlib

/-!
# Impulsive energy release in A + BC → AB + C: two mass identities

In the reaction A + BC → AB + C, three classical atoms start at rest, with the bond AB at its equilibrium length. A repulsion between B and C suddenly releases an energy R, giving B and C opposite impulses of size p and A none.

The masses of A, B and C are ma, mb and mc. The reduced mass of B and C is mubc; that of AB and C is muabc. The share of R going into relative translation of the products is sin2 = mubc/muabc, written sin²β. The share going into vibration and rotation of AB is cos2 = ma·mc/((ma + mb)(mb + mc)), written cos²β.

After the kick, the centre of mass of AB moves at speed p/(ma + mb) and C oppositely at p/mc. The speed of B relative to that centre is at most p·ma/((ma + mb)·mb).
-/

open Real

namespace ImpulsiveEnergyReleaseInABc

/-- For positive masses, the expression 1/(ma + mb) − ma/((ma + mb)·mb) + 1/mc equals 1/mc − 1/mb + 2/(ma + mb). This expression is the lower bound, per unit impulse, on the velocity at which B and C separate along the direction of the kick. -/
theorem separation_velocity_bound_mass_identity (ma mb mc : ℝ) (hma : 0 < ma) (hmb : 0 < mb) (hmc : 0 < mc) :
    1 / (ma + mb) - ma / ((ma + mb) * mb) + 1 / mc = 1 / mc - 1 / mb + 2 / (ma + mb) := by
  field_simp
  ring

/-- For positive masses, the translational share sin²β = mubc/muabc and the internal share cos²β = ma·mc/((ma + mb)(mb + mc)) add up to 1. -/
theorem translational_and_internal_shares_sum_to_one (ma mb mc cos2 muabc mubc sin2 : ℝ) (hma : 0 < ma) (hmb : 0 < mb) (hmc : 0 < mc)
    (ecos2 : cos2 = ma * mc / ((ma + mb) * (mb + mc)))
    (emuabc : muabc = (ma + mb) * mc / (ma + mb + mc)) (emubc : mubc = mb * mc / (mb + mc))
    (esin2 : sin2 = mubc / muabc) :
    sin2 + cos2 = 1 := by
  subst esin2 emubc emuabc ecos2
  field_simp
  ring

end ImpulsiveEnergyReleaseInABc
